import Mathlib

/-!
# Elliptic moduli of a gate–source corner capacitance

A gate electrode lies on x=0 from y=p to y=q, and a source electrode on y=0 from x=s to x=t. The quadrant x,y>0 has uniform permittivity ε and no space charge; no flux crosses the bare parts of the axes. Conformal mapping gives the capacitance per width εK(k′)/K(k), where K is the complete elliptic integral of the first kind, k² = (p²+s²)(q²+t²)/((q²+s²)(p²+t²)) and k′² = 1−k². This modulus formula is taken as given.

Two structures share the height p and setback s but have interchanged outer dimensions: q=S, t=L in the first and q=L, t=S in the second. The scaled squared lengths are A = p²/S², G = s²/S² and lam = L²/S². The symbols qa and qb denote 1/k² for the first and second structure, and rs = (qb−qa)(lam+1)/(lam−1).
-/

open Real

namespace EllipticModuliOfAGateSource

/-- For positive electrode edge coordinates p, q, s and t, the squared complementary modulus 1 − k² equals (q² − p²)(t² − s²)/((q² + s²)(p² + t²)). -/
theorem complementary_modulus_sq_factorization (p q s t : ℝ) (hp : 0 < p) (hq : 0 < q) (hs : 0 < s) (ht : 0 < t) :
    1 - (p ^ 2 + s ^ 2) * (q ^ 2 + t ^ 2) / ((q ^ 2 + s ^ 2) * (p ^ 2 + t ^ 2)) = (q ^ 2 - p ^ 2) * (t ^ 2 - s ^ 2) / ((q ^ 2 + s ^ 2) * (p ^ 2 + t ^ 2)) := by
  field_simp
  ring

/-- Let A, G and lam be positive with lam ≠ 1, and let qa and qb be given by the modulus formula for the two structures. Then the scaled difference rs = (qb − qa)(lam + 1)/(lam − 1) equals (A − G)/(A + G), the difference of the squared height and squared setback divided by their sum. -/
theorem height_setback_asymmetry_from_two_moduli (A G lam qa qb rs : ℝ) (hA : 0 < A) (hG : 0 < G) (hlam : 0 < lam) (hne : lam - 1 ≠ 0)
    (eqa : qa = (1 + G) * (lam + A) / ((A + G) * (1 + lam)))
    (eqb : qb = (1 + A) * (lam + G) / ((A + G) * (1 + lam)))
    (ers : rs = (lam + 1) / (lam - 1) * (qb - qa)) :
    rs = (A - G) / (A + G) := by
  subst ers eqb eqa
  field_simp
  ring

end EllipticModuliOfAGateSource
